# Real rotations reach the Pipek-Mezey maximum for two orbitals with real symmetric population matrices

Two occupied molecular orbitals can be mixed by any unitary matrix without changing the physical state of a closed-shell determinant. Pipek-Mezey localisation uses this freedom to concentrate each orbital on few atoms. If the starting orbitals φ₀ and φ₁ are real, one usually mixes them by a real rotation, although combinations such as φ₀ + iφ₁ are also allowed. Could they be more localised, by the Pipek-Mezey measure, than the best real rotation? For two orbitals with real symmetric population matrices, they cannot.

## Populations and mixings

```lean
import Mathlib

open Matrix

namespace ComplexPipekMezey

noncomputable section

variable {ι : Type*} [Fintype ι]
```

The finite type `ι` labels the atoms. Each atom A will carry a 2 × 2 matrix of populations in the basis φ₀, φ₁.

```lean
/-- The Pipek-Mezey functional of two orbitals mixed by `U`: the sum over atoms and orbitals
of the squared modulus of the population `(U* P^A U)_ii`. -/
def pm (P : ι → Matrix (Fin 2) (Fin 2) ℂ) (U : Matrix (Fin 2) (Fin 2) ℂ) : ℝ :=
  ∑ A, ∑ i, ‖(Uᴴ * P A * U) i i‖ ^ 2
```

Column i of `U` holds the coefficients of the new orbital ψᵢ = φ₀U₀ᵢ + φ₁U₁ᵢ, and `ᴴ` is the conjugate transpose, written * below. The functional is

PM(U) = ∑_A ∑ᵢ |(U* P^A U)ᵢᵢ|².

For Hermitian P^A the modulus only squares a real population. Indices run over 0 and 1.

```lean
/-- A real matrix read as a complex one. -/
def toC (M : Matrix (Fin 2) (Fin 2) ℝ) : Matrix (Fin 2) (Fin 2) ℂ :=
  M.map Complex.ofReal
```

Lean keeps real and complex matrices apart, so `toC` converts one into the other, entry by entry.

```lean
/-- The real rotation of two orbitals by the angle `θ`. -/
def rot (θ : ℝ) : Matrix (Fin 2) (Fin 2) ℝ :=
  !![Real.cos θ, -Real.sin θ; Real.sin θ, Real.cos θ]
```

This is the rotation R(θ), with first column (cos θ, sin θ).

```lean
/-- Bloch component `X` of the first mixed orbital: the in-phase mixing. -/
def blochX (U : Matrix (Fin 2) (Fin 2) ℂ) : ℝ := 2 * (star (U 0 0) * U 1 0).re
```

The first mixed orbital is described like a spin-½ state. Here X = 2 Re(U₀₀* U₁₀), where `star` of a number is its complex conjugate.

```lean
/-- Bloch component `Y` of the first mixed orbital: the genuinely complex mixing. -/
def blochY (U : Matrix (Fin 2) (Fin 2) ℂ) : ℝ := 2 * (star (U 0 0) * U 1 0).im
```

Y = 2 Im(U₀₀* U₁₀) vanishes exactly when a phase factor can make the first orbital's coefficients real.

```lean
/-- Bloch component `Z` of the first mixed orbital: the difference of the two weights. -/
def blochZ (U : Matrix (Fin 2) (Fin 2) ℂ) : ℝ :=
  Complex.normSq (U 0 0) - Complex.normSq (U 1 0)
```

Z = |U₀₀|² − |U₁₀|², since `Complex.normSq` is the squared modulus.

```lean
/-- The value of the functional when both orbitals have population `tr Q^A / 2` on every atom `A`.
-/
def evenSplit (Q : ι → Matrix (Fin 2) (Fin 2) ℝ) : ℝ := ∑ A, (Q A).trace ^ 2 / 2
```

From here on, Q^A denotes a population matrix with real entries. If both orbitals have population ½ tr Q^A on each atom, the functional equals

E = ½ ∑_A (tr Q^A)².

```lean
/-- The circular orbitals `(φ₀ ± i φ₁)/√2`, up to a common phase; each entry is written as a pair of
real and imaginary part. -/
def circ : Matrix (Fin 2) (Fin 2) ℂ :=
  !![⟨1/2, 1/2⟩, ⟨1/2, 1/2⟩; ⟨-1/2, 1/2⟩, ⟨1/2, -1/2⟩]
```

The columns are (φ₀ + iφ₁)/√2 and (φ₀ − iφ₁)/√2, both multiplied by the phase (1 + i)/√2.

```lean
/-- An imaginary Hermitian matrix, the Pauli matrix `σ_y`. -/
def pauliY : Matrix (Fin 2) (Fin 2) ℂ := !![0, -Complex.I; Complex.I, 0]
```

This matrix will show what can happen when the population matrices are Hermitian but not real.

## The functional does not contain Y

```lean
/-- For a real symmetric population matrix, the population of a complex orbital is real and
contains only the weights and the in-phase product of the coefficients. -/
theorem population {Q : Matrix (Fin 2) (Fin 2) ℝ} (hQ : Q.IsSymm)
    (U : Matrix (Fin 2) (Fin 2) ℂ) (i : Fin 2) :
    (Uᴴ * toC Q * U) i i = ((Q 0 0 * Complex.normSq (U 0 i) + Q 1 1 * Complex.normSq (U 1 i)
      + 2 * Q 0 1 * (star (U 0 i) * U 1 i).re : ℝ) : ℂ) := by
  have h : Q 1 0 = Q 0 1 := hQ.apply 0 1
  apply Complex.ext <;>
    simp only [toC, Matrix.mul_apply, Fin.sum_univ_two, Matrix.conjTranspose_apply,
      Matrix.map_apply, Complex.star_def, Complex.add_re, Complex.add_im, Complex.mul_re,
      Complex.mul_im, Complex.conj_re, Complex.conj_im, Complex.ofReal_re, Complex.ofReal_im,
      Complex.normSq_apply, h] <;> ring
```

The hypothesis `hQ` says that Q is symmetric. Expanding the diagonal element gives

(U*QU)ᵢᵢ = Q₀₀|U₀ᵢ|² + Q₁₁|U₁ᵢ|² + Q₀₁(U₀ᵢ*U₁ᵢ + U₁ᵢ*U₀ᵢ),

and the last bracket is 2 Re(U₀ᵢ*U₁ᵢ). Lean compares real and imaginary parts, and `ring` finishes the algebra.

```lean
/-- Unitarity fixes the weights and the in-phase product of the second orbital by those of
the first, whose weights add up to one. -/
theorem unitary_relations {U : Matrix (Fin 2) (Fin 2) ℂ} (hU : U ∈ unitaryGroup (Fin 2) ℂ) :
    Complex.normSq (U 0 0) + Complex.normSq (U 1 0) = 1 ∧
    Complex.normSq (U 0 1) = Complex.normSq (U 1 0) ∧
    Complex.normSq (U 1 1) = Complex.normSq (U 0 0) ∧
    (star (U 0 1) * U 1 1).re = -(star (U 0 0) * U 1 0).re := by
  have h := mem_unitaryGroup_iff.mp hU
  have h' := mem_unitaryGroup_iff'.mp hU
  have o : (1 : Matrix (Fin 2) (Fin 2) ℂ) 0 1 = 0 := by simp
  have a := congrArg (fun M => (M 0 0).re) h'
  have b := congrArg (fun M => (M 0 0).re) h
  have c := congrArg (fun M => (M 1 1).re) h
  have d := congrArg (fun M => (M 0 1).re) h
  simp only [Matrix.mul_apply, Fin.sum_univ_two, Matrix.star_apply, Complex.star_def,
    Complex.add_re, Complex.mul_re, Complex.conj_re, Complex.conj_im, Matrix.one_apply_eq,
    Complex.one_re, o, Complex.zero_re] at a b c d
  simp only [Complex.normSq_apply, Complex.star_def, Complex.mul_re, Complex.conj_re,
    Complex.conj_im]
  refine ⟨?_, ?_, ?_, ?_⟩ <;> linarith
```

The first column and both rows of U have length one, which gives the three statements about weights. Orthogonality of the rows, U₀₀U₁₀* + U₀₁U₁₁* = 0, gives the fourth through its real part. `linarith` combines these linear equations.

```lean
/-- The Bloch vector of a unitary mixing has length one. -/
theorem bloch_sphere {U : Matrix (Fin 2) (Fin 2) ℂ} (hU : U ∈ unitaryGroup (Fin 2) ℂ) :
    blochX U ^ 2 + blochY U ^ 2 + blochZ U ^ 2 = 1 := by
  have e := (unitary_relations hU).1
  simp only [blochX, blochY, blochZ, Complex.normSq_apply, Complex.star_def, Complex.mul_re,
    Complex.mul_im, Complex.conj_re, Complex.conj_im] at e ⊢
  linear_combination ((U 0 0).re ^ 2 + (U 0 0).im ^ 2 + (U 1 0).re ^ 2 + (U 1 0).im ^ 2 + 1) * e
```

With p = |U₀₀|² and q = |U₁₀|², we have X² + Y² = 4pq and Z² = (p − q)². Hence

X² + Y² + Z² = (p + q)² = 1.

`linear_combination` proves this from p + q = 1 with an explicit multiplier.

```lean
/-- For real symmetric population matrices and unitary `U`, the functional is the even-split
value plus a sum of squares that does not contain the complex component `Y`. -/
theorem pm_eq_bloch {Q : ι → Matrix (Fin 2) (Fin 2) ℝ} (hQ : ∀ A, (Q A).IsSymm)
    {U : Matrix (Fin 2) (Fin 2) ℂ} (hU : U ∈ unitaryGroup (Fin 2) ℂ) :
    pm (fun A => toC (Q A)) U = evenSplit Q +
      ∑ A, ((Q A 0 0 - Q A 1 1) * blochZ U + 2 * Q A 0 1 * blochX U) ^ 2 / 2 := by
  obtain ⟨e1, e2, e3, e4⟩ := unitary_relations hU
  simp only [pm, evenSplit]
  rw [← Finset.sum_add_distrib]
  refine Finset.sum_congr rfl fun A _ => ?_
  simp only [Fin.sum_univ_two, population (hQ A), Complex.norm_real, Real.norm_eq_abs, sq_abs,
    Matrix.trace_fin_two, e2, e3, e4, blochX, blochZ]
  linear_combination ((Q A 0 0 + Q A 1 1) ^ 2 / 2 *
    (Complex.normSq (U 0 0) + Complex.normSq (U 1 0) + 1)) * e1
```

Insert p = (1 + Z)/2 and q = (1 − Z)/2, and set

s_A = (Q^A₀₀ − Q^A₁₁)Z + 2Q^A₀₁X.

The two populations on atom A are ½(tr Q^A + s_A) and ½(tr Q^A − s_A). Squaring and adding removes the cross terms:

PM(U) = E + ½ ∑_A s_A².

The proof does this atom by atom, using the preceding formulas for the populations and weights.

## From a complex mixing to a rotation

```lean
/-- A real rotation is a unitary mixing, with Bloch components `Z = cos 2θ` and
`X = sin 2θ`. -/
theorem rot_bloch (θ : ℝ) : toC (rot θ) ∈ unitaryGroup (Fin 2) ℂ ∧
    blochZ (toC (rot θ)) = Real.cos (2 * θ) ∧ blochX (toC (rot θ)) = Real.sin (2 * θ) := by
  have e0 : toC (rot θ) 0 0 = (Real.cos θ : ℂ) := rfl
  have e1 : toC (rot θ) 1 0 = (Real.sin θ : ℂ) := rfl
  have hr := Real.sin_sq_add_cos_sq θ
  refine ⟨?_, ?_, ?_⟩
  · rw [mem_unitaryGroup_iff]
    unfold rot
    generalize Real.cos θ = c at hr
    generalize Real.sin θ = s at hr
    have h : (s : ℂ) ^ 2 + (c : ℂ) ^ 2 = 1 := by exact_mod_cast hr
    ext i j
    fin_cases i <;> fin_cases j <;>
      simp [toC, Matrix.mul_apply, Fin.sum_univ_two, Matrix.star_apply] <;>
      first | linear_combination h | ring1
  · rw [blochZ, e0, e1, Complex.normSq_ofReal, Complex.normSq_ofReal, Real.cos_two_mul]
    linear_combination -hr
  · simp only [blochX, e0, e1, Complex.star_def, Complex.conj_ofReal, ← Complex.ofReal_mul,
      Complex.ofReal_re, Real.sin_two_mul]
    ring
```

For R(θ), Z = cos²θ − sin²θ = cos 2θ and X = 2 sin θ cos θ = sin 2θ. Unitarity is checked on the four matrix entries.

```lean
/-- For real symmetric population matrices, the value at a unitary `U` is the average of the
value at some real rotation and the even-split value, with weights `1 - Y²` and `Y²`. -/
theorem pm_interpolation {Q : ι → Matrix (Fin 2) (Fin 2) ℝ} (hQ : ∀ A, (Q A).IsSymm)
    {U : Matrix (Fin 2) (Fin 2) ℂ} (hU : U ∈ unitaryGroup (Fin 2) ℂ) :
    ∃ θ ∈ Set.Icc (-(Real.pi / 2)) (Real.pi / 2), pm (fun A => toC (Q A)) U =
      (1 - blochY U ^ 2) * pm (fun A => toC (Q A)) (toC (rot θ))
        + blochY U ^ 2 * evenSplit Q := by
  -- the angle is half the polar angle of the point (Z, X)
  obtain ⟨z, hre, him⟩ : ∃ z : ℂ, z.re = blochZ U ∧ z.im = blochX U := ⟨⟨_, _⟩, rfl, rfl⟩
  have hn : ‖z‖ ^ 2 = 1 - blochY U ^ 2 := by
    rw [Complex.sq_norm, Complex.normSq_apply, hre, him]
    linear_combination bloch_sphere hU
  refine ⟨z.arg / 2, ⟨by linarith [Complex.neg_pi_lt_arg z],
    by linarith [Complex.arg_le_pi z]⟩, ?_⟩
  obtain ⟨hR, hZ, hX⟩ := rot_bloch (z.arg / 2)
  have h2 : 2 * (z.arg / 2) = z.arg := by ring
  rw [pm_eq_bloch hQ hU, pm_eq_bloch hQ hR, hZ, hX, h2]
  have key : ∑ A, ((Q A 0 0 - Q A 1 1) * blochZ U + 2 * Q A 0 1 * blochX U) ^ 2 / 2 =
      (1 - blochY U ^ 2) * ∑ A, ((Q A 0 0 - Q A 1 1) * Real.cos z.arg
        + 2 * Q A 0 1 * Real.sin z.arg) ^ 2 / 2 := by
    rw [Finset.mul_sum]
    refine Finset.sum_congr rfl fun A _ => ?_
    rw [← hn, ← hre, ← him, ← Complex.norm_mul_cos_arg z, ← Complex.norm_mul_sin_arg z]
    ring
  linear_combination key
```

Write Z + iX = r e^{2iθ}. By the sphere relation, r² = 1 − Y². Each s_A at U is therefore r times its value at R(θ), so

PM(U) = E + (1 − Y²)(PM(R(θ)) − E)
= (1 − Y²) PM(R(θ)) + Y² E.

In Lean the point is `z`, its polar angle is `z.arg`, and `key` carries the factor r² through the sum. If r = 0, any angle serves.

```lean
/-- For real symmetric population matrices, no unitary mixing falls below the even-split
value. -/
theorem evenSplit_le {Q : ι → Matrix (Fin 2) (Fin 2) ℝ} (hQ : ∀ A, (Q A).IsSymm)
    {U : Matrix (Fin 2) (Fin 2) ℂ} (hU : U ∈ unitaryGroup (Fin 2) ℂ) :
    evenSplit Q ≤ pm (fun A => toC (Q A)) U := by
  rw [pm_eq_bloch hQ hU]
  exact le_add_of_nonneg_right (Finset.sum_nonneg fun A _ => by positivity)
```

The additional term ½ ∑_A s_A² is nonnegative, so E ≤ PM(U).

```lean
/-- For real symmetric population matrices, the maximum of the Pipek-Mezey functional over all
complex unitary mixings of two orbitals is attained by a real rotation. -/
theorem real_rotation_optimal {Q : ι → Matrix (Fin 2) (Fin 2) ℝ} (hQ : ∀ A, (Q A).IsSymm) :
    ∃ θ : ℝ, toC (rot θ) ∈ unitaryGroup (Fin 2) ℂ ∧ ∀ U ∈ unitaryGroup (Fin 2) ℂ,
      pm (fun A => toC (Q A)) U ≤ pm (fun A => toC (Q A)) (toC (rot θ)) := by
  have hc : Continuous fun θ => pm (fun A => toC (Q A)) (toC (rot θ)) := by
    simp only [fun θ => pm_eq_bloch hQ (rot_bloch θ).1, fun θ => (rot_bloch θ).2.1,
      fun θ => (rot_bloch θ).2.2]
    fun_prop
  -- the best angle exists by compactness
  obtain ⟨θ, -, hθ⟩ := (isCompact_Icc (a := -(Real.pi / 2)) (b := Real.pi / 2)).exists_isMaxOn
    (Set.nonempty_Icc.mpr (by linarith [Real.pi_pos])) hc.continuousOn
  refine ⟨θ, (rot_bloch θ).1, fun U hU => ?_⟩
  obtain ⟨φ, hφ, e⟩ := pm_interpolation hQ hU
  have h1 : pm (fun A => toC (Q A)) (toC (rot φ)) ≤ pm (fun A => toC (Q A)) (toC (rot θ)) :=
    hθ hφ
  have h2 := evenSplit_le hQ (rot_bloch φ).1
  rw [e]
  nlinarith [mul_nonneg (sq_nonneg (blochY U)) (sub_nonneg.2 h2)]
```

This is the main result. Read aloud: there is an angle θ such that R(θ) is unitary and PM(U) ≤ PM(R(θ)) for every complex unitary U.

PM(R(θ)) is continuous in θ, so it has a maximum on the closed interval from −π/2 to π/2. For any U, the interpolation supplies an angle φ in that interval, and

PM(U) ≤ PM(R(φ)) ≤ PM(R(θ)).

The first inequality holds because PM(U) is an average of PM(R(φ)) and E, which is no larger than PM(R(φ)). `nlinarith` closes this argument.

In electronic structure work, the result justifies real pair rotations for two real orbitals; it says nothing about mixing three or more at once. The matrices Q^A are given here, so one must know separately that the chosen population analysis makes them real and symmetric. Symmetrised Mulliken populations of real orbitals do.

A Jacobi localisation sweep treats orbitals pair by pair. With d_A = Q^A₀₀ − Q^A₁₁ and b_A = 2Q^A₀₁, the best angle for a pair follows from

4θ = atan2(2 ∑_A d_A b_A, ∑_A (d_A² − b_A²)).

If both arguments vanish, all angles are equally good.

The same argument serves Foster-Boys localisation of two real orbitals. Replace the atoms by the three Cartesian directions and Q^A by the matrices of x, y and z. The sum of ⟨r²⟩ over both orbitals is fixed, so minimising the spread means maximising this same functional.

```lean
/-- For real symmetric population matrices, if some unitary mixing exceeds the even-split
value, then every unitary mixing with `Y ≠ 0` is strictly worse than some real rotation. -/
theorem complex_mixing_strictly_worse {Q : ι → Matrix (Fin 2) (Fin 2) ℝ}
    (hQ : ∀ A, (Q A).IsSymm) {U V : Matrix (Fin 2) (Fin 2) ℂ}
    (hU : U ∈ unitaryGroup (Fin 2) ℂ) (hY : blochY U ≠ 0)
    (hV : V ∈ unitaryGroup (Fin 2) ℂ) (hgain : evenSplit Q < pm (fun A => toC (Q A)) V) :
    ∃ θ : ℝ, pm (fun A => toC (Q A)) U < pm (fun A => toC (Q A)) (toC (rot θ)) := by
  obtain ⟨θ, -, hθ⟩ := real_rotation_optimal hQ
  obtain ⟨φ, -, e⟩ := pm_interpolation hQ hU
  refine ⟨θ, ?_⟩
  have h1 := hθ _ (rot_bloch φ).1
  have h2 := lt_of_lt_of_le hgain (hθ V hV)
  have hy : 0 < blochY U ^ 2 := by positivity
  have hw : 0 ≤ 1 - blochY U ^ 2 := by
    nlinarith [bloch_sphere hU, sq_nonneg (blochX U), sq_nonneg (blochZ U)]
  rw [e]
  nlinarith [mul_nonneg hw (sub_nonneg.2 h1), mul_pos hy (sub_pos.2 h2)]
```

Suppose some unitary V exceeds E, and let M be the maximum. Then M > E, and for Y ≠ 0

PM(U) ≤ (1 − Y²)M + Y²E < M.

If no V exceeds E, the functional is constant and no strict inequality is possible.

## Circular orbitals and complex population matrices

```lean
/-- The circular orbitals are a unitary mixing, and for real symmetric population matrices
they give exactly the even-split value. -/
theorem circular_evenSplit {Q : ι → Matrix (Fin 2) (Fin 2) ℝ} (hQ : ∀ A, (Q A).IsSymm) :
    circ ∈ unitaryGroup (Fin 2) ℂ ∧ pm (fun A => toC (Q A)) circ = evenSplit Q := by
  have hU : circ ∈ unitaryGroup (Fin 2) ℂ := by
    rw [mem_unitaryGroup_iff]
    ext i j
    fin_cases i <;> fin_cases j <;> apply Complex.ext <;>
      simp [circ, Matrix.mul_apply, Fin.sum_univ_two, Matrix.star_apply,
        -RCLike.mul_conj, -RCLike.conj_mul] <;> norm_num
  have e0 : circ 0 0 = ⟨1/2, 1/2⟩ := rfl
  have e1 : circ 1 0 = ⟨-1/2, 1/2⟩ := rfl
  have hX : blochX circ = 0 := by
    simp only [blochX, e0, e1, Complex.star_def, Complex.mul_re, Complex.conj_re,
      Complex.conj_im]
    norm_num
  have hZ : blochZ circ = 0 := by
    simp only [blochZ, e0, e1, Complex.normSq_apply]
    norm_num
  refine ⟨hU, ?_⟩
  rw [pm_eq_bloch hQ hU, hX, hZ]
  simp
```

For the circular orbitals X = Z = 0, so every s_A vanishes and PM = E. They are the least localised choice by this measure, possibly tied with others.

```lean
/-- Reality of the population matrices matters: for the Hermitian matrix `σ_y` every real
rotation gives the value 0, while the circular orbitals give 2. -/
theorem hermitian_counterexample : pauliY.IsHermitian ∧
    (∀ θ : ℝ, pm (fun _ : Unit => pauliY) (toC (rot θ)) = 0) ∧
    pm (fun _ : Unit => pauliY) circ = 2 := by
  refine ⟨Matrix.IsHermitian.ext fun i j => by
    fin_cases i <;> fin_cases j <;> simp [pauliY], fun θ => ?_, ?_⟩
  · have h : ∀ i, ((toC (rot θ))ᴴ * pauliY * toC (rot θ)) i i = 0 := by
      intro i
      unfold rot
      generalize Real.cos θ = c
      generalize Real.sin θ = s
      fin_cases i <;> simp [toC, pauliY, Matrix.mul_apply, Fin.sum_univ_two] <;> ring
    simp [pm, h]
  · have h0 : (circᴴ * pauliY * circ) 0 0 = 1 := by
      apply Complex.ext <;> simp [circ, pauliY, Matrix.mul_apply, Fin.sum_univ_two] <;> norm_num
    have h1 : (circᴴ * pauliY * circ) 1 1 = -1 := by
      apply Complex.ext <;> simp [circ, pauliY, Matrix.mul_apply, Fin.sum_univ_two] <;> norm_num
    norm_num [pm, Fin.sum_univ_two, h0, h1]

end

end ComplexPipekMezey
```

`Unit` is a type with one element, so there is a single matrix, σ_y. A real orbital (a, b) has population −iab + iab = 0, whereas the circular orbitals have populations 1 and −1, whose squares add to 2. Hermiticity alone is therefore not enough for the main result. This is an algebraic example: σ_y by itself is not the full set of atomic populations of a molecule.

```lean
#print axioms ComplexPipekMezey.real_rotation_optimal
#print axioms ComplexPipekMezey.complex_mixing_strictly_worse
#print axioms ComplexPipekMezey.circular_evenSplit
#print axioms ComplexPipekMezey.hermitian_counterexample
```

```
'ComplexPipekMezey.real_rotation_optimal' depends on axioms: [propext, Classical.choice, Quot.sound]
'ComplexPipekMezey.complex_mixing_strictly_worse' depends on axioms: [propext, Classical.choice, Quot.sound]
'ComplexPipekMezey.circular_evenSplit' depends on axioms: [propext, Classical.choice, Quot.sound]
'ComplexPipekMezey.hermitian_counterexample' depends on axioms: [propext, Classical.choice, Quot.sound]
```
